import Mathlib

/-!
# Electron barrier in a fully depleted p-type sub-fin: bias dependence and sensitivities of the fitted parameters

A p-type germanium sub-fin between n⁺ source and drain is modelled as one-dimensional, fully depleted, without gate coupling, and with uniform acceptor density N. Ls is its length, es its permittivity, qs the elementary charge, vs the drain bias, and ws the voltage V₀ = qs·N·Ls²/(2·es).

For vs < ws, Poisson's equation gives an electron barrier (ws/4)(1 − vs/ws)², in volts, above the conduction-band edge at the source boundary. The source Fermi level lies a bias-independent offset ds (in volts) above that edge; subtracting ds gives the barrier φ counted from the Fermi level.

Plotting y = φ + vs/2 against u = vs² gives a straight line with slope bs = 1/(4·ws). In a least-squares fit, ys and us are the means of y and u over the data, and the fitted offset is 1/(16·bs) − ys + bs·us. All variables are taken positive.
-/

open Real

namespace ElectronBarrierInAFullyDepleted

/-- The expression (ws/4)(1 − vs/ws)² − ds for the barrier counted from the Fermi level expands into the constant ws/4 − ds, the linear term −vs/2 and the quadratic term vs²/(4·ws). -/
theorem barrier_from_fermi_level_expanded_in_bias (vs ws ds : ℝ) (hvs : 0 < vs) (hws : 0 < ws) (hds : 0 < ds) :
    ws / 4 * (1 - vs / ws) ^ 2 - ds = ws / 4 - ds - vs / 2 + vs ^ 2 / (4 * ws) := by
  field_simp
  ring

/-- At fixed means ys and us, the derivative of the fitted offset with respect to the slope bs, evaluated at bs = 1/(4·ws), is −(ws² − us). -/
theorem deriv_fitted_offset_wrt_slope (ws ys us : ℝ) (hws : 0 < ws) (hys : 0 < ys) (hus : 0 < us) :
    deriv (fun bs ↦ 1 / (16 * bs) - ys + bs * us) (1 / (4 * ws)) = -(ws ^ 2 - us) := by
  have hder : HasDerivAt (fun bs ↦ 1 / (16 * bs) - ys + bs * us) _ (1 / (4 * ws)) :=
    (((hasDerivAt_const _ 1).fun_div ((hasDerivAt_id' _).const_mul 16) (by positivity)).sub_const ys).fun_add ((hasDerivAt_id' _).mul_const us)
  rw [hder.deriv]
  field_simp
  ring

/-- At fixed ws, es and qs, the acceptor density N = 2·es·ws/(qs·Ls²) has the relative sensitivity (Ls/N)·∂N/∂Ls = −2 to the length. -/
theorem doping_log_deriv_wrt_length_eq_neg_two (Ls es qs ws : ℝ) (hLs : 0 < Ls) (hes : 0 < es) (hqs : 0 < qs) (hws : 0 < ws) :
    Ls * deriv (fun Ls ↦ 2 * es * ws / (qs * Ls ^ 2)) Ls / (2 * es * ws / (qs * Ls ^ 2)) = -2 := by
  have hder : HasDerivAt (fun Ls ↦ 2 * es * ws / (qs * Ls ^ 2)) _ Ls :=
    (hasDerivAt_const _ (2 * es * ws)).fun_div (((hasDerivAt_id' _).fun_pow 2).const_mul qs) (by positivity)
  rw [hder.deriv]
  field_simp
  ring

end ElectronBarrierInAFullyDepleted
